import Mathlib

/-!
# Gradients of spin accumulation and mean potential in a two-channel ferromagnet with a domain wall

A current I flows along x through a ferromagnet of cross-section A whose magnetization reverses abruptly at x = 0. Two fixed spin directions, + and −, conduct diffusively with resistivities ρ± = 2ρ*(1 ∓ sβ), where β is the spin asymmetry, s = 1 for x < 0 and s = −1 for x > 0. Each channel obeys Ohm's law, dV±/dx = −ρ±J±, where V± is its electrochemical potential divided by the carrier charge and J± its current density. The mean potential is V = (V₊ + V₋)/2 and the spin accumulation is u = (V₊ − V₋)/2.

In the theorems, rs is ρ*, bs is the product sβ, Jj is the total current density J₊ + J₋ = I/A, and Js is the spin current density J₊ − J₋, so J± = (Jj ± Js)/2. The theorems are algebraic identities, stated for positive rs, Jj and bs.
-/

open Real

namespace GradientsOfSpinAccumulationAndMean

/-- Half the difference of the two channels' Ohmic potential gradients, which is du/dx, equals −ρ*(Js − sβ·Jj). -/
theorem spin_accumulation_gradient_from_ohm_difference (rs Jj Js bs : ℝ) (hrs : 0 < rs) (hJj : 0 < Jj) (hbs : 0 < bs) :
    (-(2 * rs * (1 - bs) * (Jj + Js) / 2 - 2 * rs * (1 + bs) * (Jj - Js) / 2)) / 2 = (-rs) * (Js - bs * Jj) := by
  ring

/-- Half the sum of the two channels' Ohmic potential gradients, which is dV/dx, equals −ρ*(1 − (sβ)²)·Jj − sβ·du/dx, with du/dx written out as −ρ*(Js − sβ·Jj). -/
theorem mean_potential_gradient_from_ohm_sum (rs Jj Js bs : ℝ) (hrs : 0 < rs) (hJj : 0 < Jj) (hbs : 0 < bs) :
    (-(2 * rs * (1 - bs) * (Jj + Js) / 2 + 2 * rs * (1 + bs) * (Jj - Js) / 2)) / 2 = (-rs) * (1 - bs ^ 2) * Jj - bs * ((-rs) * (Js - bs * Jj)) := by
  ring

end GradientsOfSpinAccumulationAndMean
